import Mathlib

/-!
# Stripe and honeycomb dislocation patterns in a Cu film on Ru

A Cu film of fixed thickness on the basal plane of Ru carries dislocation walls, either as parallel stripes or as a regular honeycomb. Energies are relative to the uniform film. In the model, facing walls a distance d apart repel with energy B/d² per wall length. L is the side of a hexagon, and r = 1/d, where d = √3·L is the distance between its opposite edges.

The energy of an isolated wall per length, misfit relief included, is s in the first two theorems and −s in the last two. The energy of a vertex is M, except in the second theorem, where it is −M. In the third theorem, y = √3·B·r/(2M), with r taken at the honeycomb's minimum energy per area.
-/

open Real

namespace StripeAndHoneycombDislocationPatternsIn

/-- The energy of three edges, including wall repulsion, and two vertices, divided by the area of a hexagon, is the sum of a wall term in 1/L, a vertex term in 1/L² and a repulsion term in 1/L³. -/
theorem honeycomb_energy_per_area (s M B L : ℝ) (hs : 0 < s) (hM : 0 < M) (hB : 0 < B) (hL : 0 < L) :
    (3 * L * (s + B / (√3 * L) ^ 2) + 2 * M) / (3 * √3 * L ^ 2 / 2) = 2 * s / (√3 * L) + 4 * M / (3 * √3 * L ^ 2) + 2 * B / (3 * √3 * L ^ 3) := by
  field_simp
  rw [Real.sq_sqrt (by positivity)]
  ring

/-- For a negative vertex energy −M, the honeycomb's energy per area equals 2r times the sum of B(r − M/(√3·B))² and the difference between the wall energy s and M²/(3B). -/
theorem honeycomb_energy_complete_square (s M B r : ℝ) (hs : 0 < s) (hM : 0 < M) (hB : 0 < B) (hr : 0 < r) :
    2 * (s * r - 2 * M * r ^ 2 / √3 + B * r ^ 3) = 2 * r * (B * (r - M / (√3 * B)) ^ 2 + s - M ^ 2 / (3 * B)) := by
  grind

/-- Up to a common positive factor, the squared minimum energy of the stripes minus that of the honeycomb equals −(81y³ + 54y² − 9y − 8). -/
theorem squared_minimum_energy_difference_as_cubic (y : ℝ) (hy : 0 < y) :
    (2 + 3 * y) ^ 3 - 27 * y * (1 + 2 * y) ^ 2 = -(81 * y ^ 3 + 54 * y ^ 2 - 9 * y - 8) := by
  ring

/-- With wall energy −s, vertex energy M and the wall repulsion left out, the honeycomb's energy per area at r = √3·s/(4M) is −√3·s²/(4M). -/
theorem honeycomb_energy_without_repulsion_at_given_density (s M : ℝ) (hs : 0 < s) (hM : 0 < M) :
    (-2) * s * (√3 * s / (4 * M)) + 4 * M * (√3 * s / (4 * M)) ^ 2 / √3 = (-√3) * s ^ 2 / (4 * M) := by
  field_simp
  ring

end StripeAndHoneycombDislocationPatternsIn
